import Mathlib

/-!
# Lattice parameter of a dilute alloy: elastic slope and Vegard slope

In a dilute cubic alloy, B atoms replace atoms of the host A, an isotropic elastic continuum with bulk modulus Kh and shear modulus m. Each solute is an elastic sphere with the bulk modulus Ks of pure B, bonded into a hole of one host atomic volume. The outer surface is free of traction. Pure A and B have lattice parameters aA and aB; ep = (aB − aA)/aA is the small misfit.

At distance r from a solute's centre, the host's radial displacement is u = A0·r + C0/r². In an unbounded host, eta is this displacement at the hole's surface divided by the hole's radius. For a finite host sphere, f is (hole radius/outer radius)³.

The ratio of the elastic slope of the lattice parameter against composition to the Vegard slope is qs at pure A and qo at pure B, where A is the solute and m2 the host's shear modulus.
-/

open Real

namespace LatticeParameterOfADiluteAlloy

/-- For the radial displacement A0·r + C0/r², the isotropic elastic expression for the radial stress in the host equals 3·Kh·A0 − 4·m·C0/r³. -/
theorem radial_stress_of_host_displacement (r Kh m A0 C0 u : ℝ) (hr : 0 < r) (hKh : 0 < Kh) (hm : 0 < m) (hA0 : 0 < A0)
    (hC0 : 0 < C0) (eu : u = A0 * r + C0 / r ^ 2) :
    (Kh + 4 * m / 3) * deriv (fun r ↦ A0 * r + C0 / r ^ 2) r + (Kh - 2 * m / 3) * 2 * u / r = 3 * Kh * A0 - 4 * m * C0 / r ^ 3 := by
  subst eu
  have hder : HasDerivAt (fun r ↦ A0 * r + C0 / r ^ 2) _ r :=
    ((hasDerivAt_id' _).const_mul A0).fun_add ((hasDerivAt_const _ C0).fun_div ((hasDerivAt_id' _).fun_pow 2) (by positivity))
  rw [hder.deriv]
  field_simp
  ring

/-- In units of the host's atomic volume, the volume change per solute is the solute's part 3·eta plus the host's part 3·Ks·(ep − eta)/Kh. This sum equals 3·ep·qs. -/
theorem volume_change_per_solute_eq_three_misfit_mul_slope_ratio (Kh Ks m ep eta qs : ℝ) (hKh : 0 < Kh) (hKs : 0 < Ks) (hm : 0 < m) (hep : 0 < ep)
    (eeta : eta = ep / (1 + 4 * m / (3 * Ks)))
    (eqs : qs = (1 + 4 * m / (3 * Kh)) / (1 + 4 * m / (3 * Ks))) :
    3 * eta + 3 * Ks * (ep - eta) / Kh = 3 * ep * qs := by
  subst eqs eeta
  field_simp
  ring

/-- When solute and host have the same bulk modulus, the expression for one third of the finite sphere's volume change, in units of the host's atomic volume, equals the misfit ep whatever the value of f. -/
theorem finite_sphere_volume_change_of_equal_bulk_moduli (Kh m ep f : ℝ) (hKh : 0 < Kh) (hm : 0 < m) (hep : 0 < ep) (hf : 0 < f)
    (hne : 1 + 4 * m * f / (3 * Kh) + 4 * m * (1 - f) / (3 * Kh) ≠ 0) :
    ep * (1 + 4 * m / (3 * Kh)) / (1 + 4 * m * f / (3 * Kh) + 4 * m * (1 - f) / (3 * Kh)) = ep := by
  grind

end LatticeParameterOfADiluteAlloy
